import Mathlib

/-!
# Singular oscillator on a sphere: identities for energy levels and angular eigenvalues

A particle (ħ = mass = 1) moves on the octant sᵢ > 0 of a sphere of radius Rr, with s₁² + s₂² + s₃² = 1, in the potential Σbᵢ/(2Rr²sᵢ²). Here bᵢ = aᵢ² − 1/4, and p1, p2, p3 are the positive parameters a₁, a₂, a₃. Abbreviations are als = p1 + p2 + 1, bes = p2 + p3 + 1 and sgs = p1 + p2 + p3 + 2.

Taken as given: the Hamiltonian satisfies 2Rr²H = K₁₂ + K₁₃ + K₂₃ − Σbᵢ, where the angular operators Kᵢⱼ have ground-state values (aᵢ + aⱼ + 1)². Level number NN has energy ((2NN + sgs)² − 1/4)/(2Rr²). The operator (K₁₂ − als²)/4 has eigenvalues lamj = jj(jj + als) at index jj and lamdn at index jj − 1. Setting p3 = w·Rr² defines w, the oscillator frequency in the planar limit.
-/

open Real

namespace SingularOscillatorOnASphereIdentities

/-- The sum of the ground-state values of the three angular operators, minus the sum b₁ + b₂ + b₃ of the potential coefficients, equals sgs² − 1/4. -/
theorem angular_ground_values_minus_potential_coefficients (p1 p2 p3 als bes sgs : ℝ) (hp1 : 0 < p1) (hp2 : 0 < p2) (hp3 : 0 < p3)
    (eals : als = p1 + p2 + 1) (ebes : bes = p2 + p3 + 1) (esgs : sgs = p1 + p2 + p3 + 2) :
    als ^ 2 + bes ^ 2 + (p1 + p3 + 1) ^ 2 - (p1 ^ 2 + p2 ^ 2 + p3 ^ 2 - 3 / 4) = sgs ^ 2 - 1 / 4 := by
  subst esgs ebes eals
  ring

/-- With a₃ = w·Rr², the energy of level NN minus the constant b₃/(2Rr²) equals w·n + n²/(2Rr²) at every radius, where n = 2NN + p1 + p2 + 2. -/
theorem shifted_sphere_level_eq_linear_plus_curvature_term (p1 p2 w Rr NN : ℝ) (hp1 : 0 < p1) (hp2 : 0 < p2) (hw : 0 < w) (hRr : 0 < Rr) :
    ((2 * NN + (p1 + p2 + w * Rr ^ 2 + 2)) ^ 2 - 1 / 4 - ((w * Rr ^ 2) ^ 2 - 1 / 4)) / (2 * Rr ^ 2) = w * (2 * NN + p1 + p2 + 2) + (2 * NN + p1 + p2 + 2) ^ 2 / (2 * Rr ^ 2) := by
  field_simp
  ring

/-- The squared difference of the adjacent angular eigenvalues lamj and lamdn equals twice their sum plus als² − 1. -/
theorem squared_gap_of_adjacent_angular_eigenvalues (p1 p2 jj als lamdn lamj : ℝ) (hp1 : 0 < p1) (hp2 : 0 < p2) (eals : als = p1 + p2 + 1)
    (elamdn : lamdn = (jj - 1) * (jj - 1 + (p1 + p2 + 1))) (elamj : lamj = jj * (jj + als)) :
    (lamj - lamdn) ^ 2 = 2 * (lamj + lamdn) + als ^ 2 - 1 := by
  subst elamj elamdn eals
  ring

end SingularOscillatorOnASphereIdentities
